import Mathlib

/-!
# Effect of repulsion on the desorption rate of a lattice-gas adlayer

Molecules desorb from a surface on which each site holds at most one molecule and has z nearest neighbours. Each pair of occupied neighbouring sites costs the molar energy ε. The transition state does not interact with the layer, the prefactor is constant, and the layer stays in internal equilibrium with all sites equivalent. Correlations follow the quasi-chemical (Bethe) closure.

th is the coverage (the fraction of occupied sites), and w = ε/(RT). The abbreviation b stands for √(1 − 4·th·(1 − th)·(1 − exp(−w))). The interaction multiplies the desorption rate by a factor G, and slope is (1/z)·∂ln G/∂w at fixed coverage, given by (b − 1 + 2·th)/(2·b). If the arrangement of the molecules were frozen while w increased, this derivative would instead be 2·th/(1 + b).
-/

open Real

namespace EffectOfRepulsionOnTheDesorption

/-- For repulsion, the frozen-arrangement slope 2·th/(1 + b) minus the actual slope equals (1 − b)(1 + b − 2·th)/(2·b·(1 + b)). -/
theorem frozen_slope_sub_actual_slope (th w b slope : ℝ) (hth : 0 < th) (hw : 0 < w) (hne : 2 * b ≠ 0) (hne1 : 1 + b ≠ 0)
    (hne2 : 2 * b * (1 + b) ≠ 0) (eb : b = √(1 - 4 * th * (1 - th) * (1 - exp (-w))))
    (eslope : slope = (b - 1 + 2 * th) / (2 * b)) :
    2 * th / (1 + b) - slope = (1 - b) * (1 + b - 2 * th) / (2 * b * (1 + b)) := by
  subst eslope eb
  grind

/-- At w = 0, the formula for slope gives the coverage th. -/
theorem slope_at_zero_repulsion_eq_coverage (th : ℝ) (hth : 0 < th) (hne : 2 * √(1 - 4 * th * (1 - th) * (1 - exp (-0))) ≠ 0) :
    (√(1 - 4 * th * (1 - th) * (1 - exp (-0))) - 1 + 2 * th) / (2 * √(1 - 4 * th * (1 - th) * (1 - exp (-0)))) = th := by
  norm_num

end EffectOfRepulsionOnTheDesorption
